import Mathlib

/-!
# Apparent permittivity of a film with dead layers

A capacitor of area A and capacitance C holds a dielectric film of total thickness t between two equipotential electrodes. Next to the electrodes lie dead layers of relative permittivity ed, and the interior has relative permittivity eb. The layers are flat and in series, with fields normal to them, no free charge at the inner boundaries, permittivities independent of field, and edge fields neglected. The length ε₀A/C is then the sum of thickness over relative permittivity for all layers, and the apparent relative permittivity is t divided by this length. In the first theorem, d is the total thickness of the dead layers. In the second, their total thickness is d + fr·t, where d is the part independent of t and fr is a constant, the increase in dead-layer thickness per increase in film thickness.
-/

open Real

namespace ApparentPermittivityOfAFilmWith

/-- The apparent relative permittivity, t divided by t/eb + d·(1/ed − 1/eb), equals eb·t/(t + t₀) with the offset thickness t₀ = d·(eb/ed − 1). -/
theorem apparent_permittivity_eq_offset_thickness_form (t d eb ed : ℝ) (ht : 0 < t) (hd : 0 < d) (heb : 0 < eb) (hed : 0 < ed)
    (hne : t / eb + d * (1 / ed - 1 / eb) ≠ 0) (hne1 : t + d * (eb / ed - 1) ≠ 0) :
    t / (t / eb + d * (1 / ed - 1 / eb)) = eb * t / (t + d * (eb / ed - 1)) := by
  field_simp

/-- For dead layers of total thickness d + fr·t, the derivative of ε₀A/C with respect to the film thickness t is 1/eb + fr·(1/ed − 1/eb). -/
theorem deriv_scaled_inverse_capacitance_of_thickening_dead_layers (t d eb ed fr : ℝ) (ht : 0 < t) (hd : 0 < d) (heb : 0 < eb) (hed : 0 < ed) (hfr : 0 < fr) :
    deriv (fun t ↦ (t - d - fr * t) / eb + (d + fr * t) / ed) t = 1 / eb + fr * (1 / ed - 1 / eb) := by
  have hder : HasDerivAt (fun t ↦ (t - d - fr * t) / eb + (d + fr * t) / ed) _ t :=
    ((((hasDerivAt_id' _).sub_const d).fun_sub ((hasDerivAt_id' _).const_mul fr)).div_const eb).fun_add ((((hasDerivAt_id' _).const_mul fr).const_add d).div_const ed)
  rw [hder.deriv]
  ring

end ApparentPermittivityOfAFilmWith
